import Mathlib

/-!
# Algebra of the angular integral in the core-correction force on a model Ga site

With a non-linear core correction, the exchange energy is evaluated at the valence plus core density and contributes a force on the nucleus. A model Ga site in GaN has unpolarised local exchange, a rigid spherical core density n_c(s), and a fixed valence density n₀ + br², with r measured from the undisplaced site. The nucleus is displaced by u along z. At distance s from it and polar cosine μ, the total density is A + Bμ, where A = n₀ + b(s² + u²) + n_c(s) and B = 2bus.

The force contains the angular integral J = ∫ μ(A + Bμ)^(1/3) dμ over −1 ≤ μ ≤ 1. The positive numbers p = (A + B)^(1/3) and q = (A − B)^(1/3) are the cube roots of the total density at μ = 1 and μ = −1. Substitution gives B²J = (3/7)(p⁷ − q⁷) − (3/4)A(p⁴ − q⁴), taken here as given.
-/

open Real

namespace AlgebraOfTheAngularIntegralIn

/-- With A = (p³ + q³)/2, the expression (3/7)(p⁷ − q⁷) − (3/4)A(p⁴ − q⁴) for B²J factorises as (3/56)(p − q)³(p⁴ + 3p³q + 6p²q² + 3pq³ + q⁴). -/
theorem angular_integral_bracket_factorises (p q : ℝ) (hp : 0 < p) (hq : 0 < q) :
    3 / 7 * (p ^ 7 - q ^ 7) - 3 / 4 * (p ^ 3 + q ^ 3) / 2 * (p ^ 4 - q ^ 4) = 3 / 56 * (p - q) ^ 3 * (p ^ 4 + 3 * p ^ 3 * q + 6 * p ^ 2 * q ^ 2 + 3 * p * q ^ 3 + q ^ 4) := by
  ring

/-- For positive p and q, the factor (3/56)(p − q)³ equals B² · (3B/7)/(p² + pq + q²)³, where B = (p³ − q³)/2 is the coefficient of μ in the total density. -/
theorem cubed_root_difference_in_terms_of_density_anisotropy (p q : ℝ) (hp : 0 < p) (hq : 0 < q) :
    3 / 56 * (p - q) ^ 3 = ((p ^ 3 - q ^ 3) / 2) ^ 2 * 3 * ((p ^ 3 - q ^ 3) / 2) / 7 / (p ^ 2 + p * q + q ^ 2) ^ 3 := by
  field_simp
  ring

end AlgebraOfTheAngularIntegralIn
